import Mathlib

/-!
# Carbon dioxide pressure that blocks gelation of an organotin hydroxide film

A film consists of many identical organotin clusters, each with ff sites. Exposure turns each site independently into a hydroxide with probability al. Carbon dioxide at partial pressure pr then caps hydroxides reversibly until equilibrium; kk is the ratio of the capping rate constant to the uncapping rate constant, an inverse pressure. A site is therefore free, that is, activated and uncapped, with probability p = al / (1 + kk · pr). Afterwards the caps stay fixed and the free sites pair at random into Sn–O–Sn bridges. A cluster reached through one bridge has on average (ff − 1) · p onward bridges, and gelation requires this number to exceed 1. The blocking pressure is (al · (ff − 1) − 1) / kk. Above it, the component containing a randomly chosen cluster has the mean size (1 + p) / (1 − (ff − 1) · p), counted in clusters.
-/

open Real

namespace CarbonDioxidePressureThatBlocksGelation

/-- At the blocking pressure, a cluster reached through one bridge has on average exactly one onward bridge. -/
theorem mean_onward_bridges_eq_one_at_blocking_pressure (al ff kk : ℝ) (hal : 0 < al) (hff : 0 < ff) (hkk : 0 < kk)
    (hne : 1 + kk * ((al * (ff - 1) - 1) / kk) ≠ 0) :
    al * (ff - 1) / (1 + kk * ((al * (ff - 1) - 1) / kk)) = 1 := by
  grind

/-- The mean component size, written with the free-site probability, equals 1 + al + kk · pr divided by kk times the difference between the carbon dioxide pressure and the blocking pressure. -/
theorem mean_component_size_in_terms_of_blocking_pressure (al ff kk pr : ℝ) (hal : 0 < al) (hff : 0 < ff) (hkk : 0 < kk) (hpr : 0 < pr)
    (hne : 1 - (ff - 1) * al / (1 + kk * pr) ≠ 0)
    (hne1 : kk * (pr - (al * (ff - 1) - 1) / kk) ≠ 0) :
    (1 + al / (1 + kk * pr)) / (1 - (ff - 1) * al / (1 + kk * pr)) = (1 + al + kk * pr) / (kk * (pr - (al * (ff - 1) - 1) / kk)) := by
  field_simp
  ring

end CarbonDioxidePressureThatBlocksGelation
